import Mathlib

/-!
# Slurry film beneath a sawing wire

A wire moves at speed V over silicon at rest, on a thin slurry film. Its underside is modelled as a flat strip of width d. The slurry is an incompressible Newtonian liquid of viscosity mu, without inertia or slip. The pressure at the strip's edges is ambient, and the liquid carries the whole load q per unit length of wire, which is uniform.

x is the distance from the inlet station in the direction of wire travel, y the position across the wire from its centre line, hin the film thickness at the inlet station, hs the film thickness at x, and p the pressure relative to ambient. A slab of film followed at speed V/2 leaves the inlet station at time zero and has thickness Ht at time t.
-/

open Real

namespace SlurryFilmBeneathASawingWire

/-- For the film thickness hs and its slope at x, the short-bearing pressure −3·mu·V·h′/h³·(d²/4 − y²) equals 6·q/d³·(d²/4 − y²). This profile does not depend on x. -/
theorem pressure_profile_independent_of_distance (x y d mu V q hin hs p : ℝ) (hx : 0 < x) (hy : 0 < y) (hd : 0 < d) (hmu : 0 < mu)
    (hV : 0 < V) (hq : 0 < q) (hhin : 0 < hin)
    (ehs : hs = 1 / √(1 / hin ^ 2 + 4 * q * x / (mu * V * d ^ 3)))
    (ep : p = (-3) * mu * V * deriv (fun x ↦ 1 / √(1 / hin ^ 2 + 4 * q * x / (mu * V * d ^ 3))) x / hs ^ 3 * (d ^ 2 / 4 - y ^ 2)) :
    p = 6 * q / d ^ 3 * (d ^ 2 / 4 - y ^ 2) := by
  subst ep ehs
  have hder : HasDerivAt (fun x ↦ 1 / √(1 / hin ^ 2 + 4 * q * x / (mu * V * d ^ 3))) _ x :=
    (hasDerivAt_const _ 1).fun_div (((((hasDerivAt_id' _).const_mul (4 * q)).div_const (mu * V * d ^ 3)).const_add (1 / hin ^ 2)).sqrt (by positivity)) (by positivity)
  rw [hder.deriv]
  field_simp
  ring

/-- The slab thickness given by 1/H² = 1/hin² + 2·q·t/(mu·d³) satisfies the power balance −q·Ḣ = mu·d³·Ḣ²/H³, where Ḣ is the derivative of H with respect to t. The left side is the power supplied by the load and the right side the dissipation of the side flow, both per unit length. -/
theorem slab_thickness_satisfies_power_balance (t d mu q hin Ht : ℝ) (ht : 0 < t) (hd : 0 < d) (hmu : 0 < mu) (hq : 0 < q)
    (hhin : 0 < hin) (eHt : Ht = 1 / √(1 / hin ^ 2 + 2 * q * t / (mu * d ^ 3))) :
    (-q) * deriv (fun t ↦ 1 / √(1 / hin ^ 2 + 2 * q * t / (mu * d ^ 3))) t = mu * d ^ 3 * (deriv (fun t ↦ 1 / √(1 / hin ^ 2 + 2 * q * t / (mu * d ^ 3))) t) ^ 2 / Ht ^ 3 := by
  subst eHt
  have hder : HasDerivAt (fun t ↦ 1 / √(1 / hin ^ 2 + 2 * q * t / (mu * d ^ 3))) _ t :=
    (hasDerivAt_const _ 1).fun_div (((((hasDerivAt_id' _).const_mul (2 * q)).div_const (mu * d ^ 3)).const_add (1 / hin ^ 2)).sqrt (by positivity)) (by positivity)
  rw [hder.deriv]
  field_simp
  ring

/-- At time 2·x/V, when the slab reaches x, the formula for its thickness gives the film thickness hs. -/
theorem slab_thickness_at_arrival_eq_film_thickness (x d mu V q hin hs : ℝ) (hx : 0 < x) (hd : 0 < d) (hmu : 0 < mu) (hV : 0 < V)
    (hq : 0 < q) (hhin : 0 < hin)
    (ehs : hs = 1 / √(1 / hin ^ 2 + 4 * q * x / (mu * V * d ^ 3))) :
    1 / √(1 / hin ^ 2 + 2 * q * (2 * x / V) / (mu * d ^ 3)) = hs := by
  subst ehs
  ring

end SlurryFilmBeneathASawingWire
